import Mathlib

/-!
# Hopping current between traps: net flow versus forward hops alone

Carriers of charge q hop independently between dilutely filled trap planes (index m, spacing ds) in a film of thickness Ls, electrode area Aa and trap density Ns. The uniform field Fs = x/Ls, with voltage x, adds −q·Fs·ds·m to the zero-field trap level ETs; barrier tops lie midway between planes. Further, th = kT, bs = 1/kT, ps is the trap occupation and g0 the zero-field hopping rate per direction. With I₀ = q·Aa·Ns·ds·ps·g0 and reduced field u = q·Fs·ds/(2kT), the net current is I₀(exp(u) − exp(−u)); counting only forward hops wrongly gives I₀·exp(u). In the barrier theorems Ws is the zero-field barrier height; in the Arrhenius theorems it is the activation energy (barrier top above Fermi level), with I₀ ∝ exp(−bs·Ws). The variable w is u in the net-current derivative and (trap level − Fermi level)/kT in the Fermi factor.
-/

open Real

namespace HoppingCurrentBetweenTrapsNetFlow

/-- The top of the barrier between planes m and m + 1 lies Ws − q·Fs·ds/2 above the trap level of plane m. -/
theorem forward_barrier_lowered_by_field (q Fs ds Ws ETs m : ℝ) (hq : 0 < q) (hFs : 0 < Fs) (hds : 0 < ds) (hWs : 0 < Ws)
    (hETs : 0 < ETs) :
    ETs + Ws - q * Fs * ds * (m + 1 / 2) - (ETs - q * Fs * ds * m) = Ws - q * Fs * ds / 2 := by
  ring

/-- The top of the barrier between planes m and m + 1 lies Ws + q·Fs·ds/2 above the trap level of plane m + 1. -/
theorem reverse_barrier_raised_by_field (q Fs ds Ws ETs m : ℝ) (hq : 0 < q) (hFs : 0 < Fs) (hds : 0 < ds) (hWs : 0 < Ws)
    (hETs : 0 < ETs) :
    ETs + Ws - q * Fs * ds * (m + 1 / 2) - (ETs - q * Fs * ds * (m + 1)) = Ws + q * Fs * ds / 2 := by
  ring

/-- The derivative of the wrong, forward-only current with respect to the voltage is (Aa/Ls)·q²·Ns·ps·g0·ds²/(2kT) at zero bias. -/
theorem forward_only_current_slope_at_zero_bias (q ds th Aa Ns Ls ps g0 : ℝ) (hq : 0 < q) (hds : 0 < ds) (hth : 0 < th) (hAa : 0 < Aa)
    (hNs : 0 < Ns) (hLs : 0 < Ls) (hps : 0 < ps) (hg0 : 0 < g0) :
    deriv (fun x ↦ q * Aa * Ns * ds * ps * g0 * exp (q * x * ds / (2 * th * Ls))) 0 = Aa / Ls * q ^ 2 * Ns * ps * g0 * ds ^ 2 / (2 * th) := by
  have hder : HasDerivAt (fun x ↦ q * Aa * Ns * ds * ps * g0 * exp (q * x * ds / (2 * th * Ls))) _ 0 :=
    ((((hasDerivAt_id' _).const_mul q).mul_const ds).div_const (2 * th * Ls)).exp.const_mul (q * Aa * Ns * ds * ps * g0)
  rw [hder.deriv]
  simp
  ring

/-- At positive reduced field w, the net current in units of I₀, exp(w) − exp(−w), has the derivative 2·cosh w with respect to w. -/
theorem net_current_derivative_eq_two_cosh (w : ℝ) (hw : 0 < w) :
    deriv (fun w ↦ exp w - exp (-w)) w = 2 * cosh w := by
  have hder : HasDerivAt (fun w ↦ exp w - exp (-w)) _ w :=
    (hasDerivAt_id' _).exp.fun_sub (hasDerivAt_id' _).fun_neg.exp
  rw [hder.deriv]
  simp only [Real.sinh_eq, Real.cosh_eq, Real.tanh_eq_sinh_div_cosh]
  field_simp
  ring

/-- For a trap level above the Fermi level, with Fermi occupation f = 1/(1 + exp(w)), the factor f(1 − f) for a filled initial and an empty final trap equals p/(1 + p)², where p = exp(−w) is the Boltzmann occupation. -/
theorem fermi_factor_in_terms_of_boltzmann_occupation (w : ℝ) (hw : 0 < w) :
    1 / (1 + exp w) * (1 - 1 / (1 + exp w)) = exp (-w) / (1 + exp (-w)) ^ 2 := by
  simp only [Real.exp_add, Real.exp_sub, Real.exp_neg]
  field_simp
  ring

/-- At fixed positive field, minus the derivative with respect to bs of the logarithm of exp(−bs·Ws)·sinh u, the temperature-dependent factor of the net current, is Ws − (q·Fs·ds/2)·coth u, where u = bs·q·Fs·ds/2. -/
theorem arrhenius_slope_of_net_current (q Fs ds Ws bs : ℝ) (hq : 0 < q) (hFs : 0 < Fs) (hds : 0 < ds) (hWs : 0 < Ws)
    (hbs : 0 < bs) :
    -deriv (fun bs ↦ log (exp ((-bs) * Ws) * sinh (bs * q * Fs * ds / 2))) bs = Ws - q * Fs * ds / 2 * cosh (bs * q * Fs * ds / 2) / sinh (bs * q * Fs * ds / 2) := by
  have hder : HasDerivAt (fun bs ↦ log (exp ((-bs) * Ws) * sinh (bs * q * Fs * ds / 2))) _ bs :=
    (((hasDerivAt_id' _).fun_neg.mul_const Ws).exp.fun_mul (((((hasDerivAt_id' _).mul_const q).mul_const Fs).mul_const ds).div_const 2).sinh).log (by positivity)
  rw [hder.deriv]
  field_simp
  ring

/-- At fixed positive field, minus the derivative with respect to bs of the logarithm of exp(−bs·Ws)·exp(bs·q·Fs·ds/2), the temperature-dependent factor of the wrong, forward-only current, is Ws − q·Fs·ds/2. -/
theorem arrhenius_slope_of_forward_only_current (q Fs ds Ws bs : ℝ) (hq : 0 < q) (hFs : 0 < Fs) (hds : 0 < ds) (hWs : 0 < Ws)
    (hbs : 0 < bs) :
    -deriv (fun bs ↦ log (exp ((-bs) * Ws) * exp (bs * q * Fs * ds / 2))) bs = Ws - q * Fs * ds / 2 := by
  have hder : HasDerivAt (fun bs ↦ log (exp ((-bs) * Ws) * exp (bs * q * Fs * ds / 2))) _ bs :=
    (((hasDerivAt_id' _).fun_neg.mul_const Ws).exp.fun_mul (((((hasDerivAt_id' _).mul_const q).mul_const Fs).mul_const ds).div_const 2).exp).log (by positivity)
  rw [hder.deriv]
  field_simp
  ring

end HoppingCurrentBetweenTrapsNetFlow
